import Mathlib

/-!
# Two-loop 2PI action of the quartic oscillator

The oscillator H = p²/2m + mw²x²/2 + gx⁴ (w, g > 0) at inverse temperature β has the two-loop 2PI action

Γ = const + ½Σₙ[Gₙ/G₀ₙ − 1 − ln(Gₙ/G₀ₙ)] + 3gβs².

Gₙ and G₀ₙ are the Matsubara modes of the trial and bare propagators, and s = ΣₙGₙ/(βħ) is the mean square displacement. Stationarity, taken as a premise, means 1/G₀ₙ = 1/Gₙ − 12gs/ħ, giving a harmonic propagator with frequency W.

The first theorem keeps only two modes: X1, X2 are their trial values, Y1, Y2 their stationary values, and q = g/(βħ²).

The second concerns zero temperature, with u = W/w and ku = għ/(m²w³). Its premises are the frequency equation u³ − u = 6·ku and the expression u/2 − 3·ku/(4u²) for the stationary free energy Γ/β in units of ħw.
-/

open Real

namespace TwoLoopPiActionOfThe

/-- For two modes with positive values, the action at X1, X2 minus the action at the stationary values Y1, Y2, with the bare propagator eliminated by stationarity, equals the sum of ½(r − 1 − ln r) over r = X1/Y1 and r = X2/Y2, plus 3q(X1 + X2 − Y1 − Y2)². -/
theorem two_mode_action_difference_eq_log_terms_add_square (q X1 X2 Y1 Y2 : ℝ) (hq : 0 < q) (hX1 : 0 < X1) (hX2 : 0 < X2) (hY1 : 0 < Y1)
    (hY2 : 0 < Y2) :
    (-log (X1 / Y1)) / 2 - log (X2 / Y2) / 2 + (X1 - Y1) * (1 / Y1 - 12 * q * (Y1 + Y2)) / 2 + (X2 - Y2) * (1 / Y2 - 12 * q * (Y1 + Y2)) / 2 + 3 * q * ((X1 + X2) ^ 2 - (Y1 + Y2) ^ 2) = (X1 / Y1 - 1 - log (X1 / Y1)) / 2 + (X2 / Y2 - 1 - log (X2 / Y2)) / 2 + 3 * q * (X1 + X2 - Y1 - Y2) ^ 2 := by
  field_simp
  ring

/-- If the frequency ratio u > 0 satisfies u³ − u = 6·ku, the zero-temperature two-loop free energy in units of ħw, u/2 − 3·ku/(4u²), equals (3u + 1/u)/8. -/
theorem zero_temperature_free_energy_in_terms_of_frequency_ratio (u ku : ℝ) (hu : 0 < u) (eku : ku = (u ^ 3 - u) / 6) :
    u / 2 - 3 * ku / (4 * u ^ 2) = (3 * u + 1 / u) / 8 := by
  subst eku
  field_simp
  ring

end TwoLoopPiActionOfThe
